import Mathlib

/-!
# Field renormalisation in the Ising chain and the polarised phase of a model metamagnet

Spins take values ±1 and have moment μ. K1, K2 > 0 are couplings divided by k_BT; hu = μB/(k_BT) is the reduced field.

In the Ising chain with ferromagnetic coupling K1, summing out every second spin gives the renormalised field hu + ½ln[cosh(2K1+hu)/cosh(2K1−hu)].

In the layered metamagnet, each spin couples ferromagnetically (K1) to four nearest neighbours in its square layer and to two more distant spins, two layers above and below. It couples antiferromagnetically (K2) to its two neighbours in adjacent layers; such a bond between spins s and t contributes −K2·s·t to the Boltzmann exponent. Polarised and antiferromagnetic ground states coexist at hu = 2K2. Keeping only single reversed spins, minus the polarised phase's free energy per site, in units of k_BT, is f_P = 3K1 − K2 + hu + w·exp(4K2−2hu), where w = exp(−12K1).
-/

open Real

namespace FieldRenormalisationInTheIsingChain

/-- For the Ising chain with every second spin summed out, the derivative of the renormalised field with respect to hu at hu = 0 is 1 + tanh(2K1). -/
theorem ising_chain_renormalised_field_slope_at_zero_field (K1 : ℝ) (hK1 : 0 < K1) :
    deriv (fun hu ↦ hu + log (cosh (2 * K1 + hu) / cosh (2 * K1 - hu)) / 2) 0 = 1 + tanh (2 * K1) := by
  have hder : HasDerivAt (fun hu ↦ hu + log (cosh (2 * K1 + hu) / cosh (2 * K1 - hu)) / 2) _ 0 :=
    (hasDerivAt_id' _).fun_add (((((hasDerivAt_id' _).const_add (2 * K1)).cosh.fun_div ((hasDerivAt_id' _).const_sub (2 * K1)).cosh (by positivity)).log (by positivity)).div_const 2)
  rw [hder.deriv]
  simp only [Real.sinh_eq, Real.cosh_eq, Real.tanh_eq_sinh_div_cosh]
  field_simp
  ring

/-- The term −K2·s·t of an antiferromagnetic bond plus its share K2(s + t) of the field term at hu = 2K2 equals K2[1 − (1 − s)(1 − t)]. -/
theorem antiferromagnetic_bond_with_field_share_at_coexistence (K2 s t : ℝ) (hK2 : 0 < K2) :
    (-K2) * s * t + K2 * (s + t) = K2 * (1 - (1 - s) * (1 - t)) := by
  ring

/-- The derivative of f_P with respect to hu, which is the polarised phase's magnetisation per site in units of μ when only single reversed spins are kept, equals 1 − 2w at hu = 2K2. -/
theorem polarised_phase_magnetisation_with_single_reversed_spins (K1 K2 w : ℝ) (hK1 : 0 < K1) (hK2 : 0 < K2) (hw : 0 < w) :
    deriv (fun hu ↦ 3 * K1 - K2 + hu + w * exp (4 * K2 - 2 * hu)) (2 * K2) = 1 - 2 * w := by
  have hder : HasDerivAt (fun hu ↦ 3 * K1 - K2 + hu + w * exp (4 * K2 - 2 * hu)) _ (2 * K2) :=
    ((hasDerivAt_id' _).const_add (3 * K1 - K2)).fun_add ((((hasDerivAt_id' _).const_mul 2).const_sub (4 * K2)).exp.const_mul w)
  rw [hder.deriv]
  simp only [Real.exp_add, Real.exp_sub, Real.exp_neg]
  field_simp
  ring

end FieldRenormalisationInTheIsingChain
